import Mathlib

/-!
# A line source above a fluid interface: reflection coefficient and the real leg of the Cagniard path

Two fluids at rest obey linear acoustics and meet at z = 0, where pressure and normal velocity are continuous. A line source at height z₀ and a receiver at height z lie in fluid 1, of sound speed c₁. The field is transformed to the Laplace variable sv and the horizontal slowness p.

In the first theorem, zs is z, a1 and a2 are the vertical slownesses γ₁ and γ₂, and mm is the density ratio ρ₂/ρ₁. The fields, taken below the source, omit their common factor exp(−sv·a1·z₀)/(2·sv·a1).

In the second, xs is the receiver's horizontal offset, Zs = z + z₀, and R2 is its squared distance from the source's mirror image. For time t, tq = c₁t and bs = √(R2 − tq²). pB and gB are the expressions for c₁p and c₁γ₁ on the Cagniard path's real leg.
-/

open Real

namespace ALineSourceAboveAFluid

/-- For real positive a1, a2, mm and sv, take the reflection coefficient R_c = (mm·a1 − a2)/(mm·a1 + a2) and the transmission coefficient 1 + R_c. At the interface, the zs-derivative of the incident plus reflected field then equals that of the transmitted field divided by the density ratio mm. -/
theorem reflection_coefficient_satisfies_normal_velocity_condition (a1 a2 mm sv : ℝ) (ha1 : 0 < a1) (ha2 : 0 < a2) (hmm : 0 < mm) (hsv : 0 < sv) :
    deriv (fun zs ↦ exp (sv * a1 * zs) + (mm * a1 - a2) / (mm * a1 + a2) * exp ((-sv) * a1 * zs)) 0 = deriv (fun zs ↦ (1 + (mm * a1 - a2) / (mm * a1 + a2)) * exp (sv * a2 * zs)) 0 / mm := by
  have hder1 : HasDerivAt (fun zs ↦ exp (sv * a1 * zs) + (mm * a1 - a2) / (mm * a1 + a2) * exp ((-sv) * a1 * zs)) _ 0 :=
    ((hasDerivAt_id' _).const_mul (sv * a1)).exp.fun_add (((hasDerivAt_id' _).const_mul ((-sv) * a1)).exp.const_mul ((mm * a1 - a2) / (mm * a1 + a2)))
  have hder2 : HasDerivAt (fun zs ↦ (1 + (mm * a1 - a2) / (mm * a1 + a2)) * exp (sv * a2 * zs)) _ 0 :=
    ((hasDerivAt_id' _).const_mul (sv * a2)).exp.const_mul (1 + (mm * a1 - a2) / (mm * a1 + a2))
  rw [hder1.deriv, hder2.deriv]
  field_simp
  ring

/-- For positive xs, Zs and tq, the real-leg expressions pB = (xs·tq − Zs·bs)/R2 and gB = (Zs·tq + xs·bs)/R2 satisfy pB·xs + gB·Zs = tq. This is the travel-time relation p·xs + γ₁·Zs = t multiplied by c₁. -/
theorem cagniard_real_leg_travel_time_identity (xs Zs tq R2 bs gB pB : ℝ) (hxs : 0 < xs) (hZs : 0 < Zs) (htq : 0 < tq)
    (eR2 : R2 = xs ^ 2 + Zs ^ 2) (ebs : bs = √(R2 - tq ^ 2))
    (egB : gB = (Zs * tq + xs * bs) / R2) (epB : pB = (xs * tq - Zs * bs) / R2) :
    pB * xs + gB * Zs = tq := by
  subst epB egB ebs eR2
  field_simp
  ring

end ALineSourceAboveAFluid
